import Mathlib

/-!
# Echo amplitude and J-spectrum line weights of a strongly coupled AB spin system

Two scalar-coupled spin-1/2 nuclei of the same isotope (an AB system) undergo a spin echo: π/2 pulse, delay t/2, π pulse, delay t/2. The pulses are ideal and relaxation is neglected. dn > 0 is the difference of the resonance offsets and Jc > 0 is the coupling, both in hertz; Ds = √(dn²+Jc²) and ss = Jc/Ds.

The following expressions are taken as given. The echo amplitude is

E(t) = (1−ss²)cos(π·Jc·t) + (ss/2)[(1+ss)cos(π(Ds−Jc)t) − (1−ss)cos(π(Ds+Jc)t)].

The two-dimensional J spectrum (F₁ conjugate to t, F₂ to the acquisition time) has four main lines at F₁ = ±Jc/2, each of weight (1−ss²)/4. It also has four extra lines, the strong-coupling artefacts: two at F₁ = ±(Ds−Jc)/2, each of positive weight ss(1+ss)/4, and two at F₁ = ±(Ds+Jc)/2, each of negative weight −ss(1−ss)/4. Each extra line shares its F₂ with one main line.
-/

open Real

namespace EchoAmplitudeAndJSpectrumLine

/-- The expression for the echo amplitude E(t) equals 1 at echo length t = 0. -/
theorem echo_amplitude_at_zero_time_eq_one (dn Jc : ℝ) (hdn : 0 < dn) (hJc : 0 < Jc) :
    (1 - (Jc / √(dn ^ 2 + Jc ^ 2)) ^ 2) * cos (π * Jc * 0) + Jc / √(dn ^ 2 + Jc ^ 2) / 2 * ((1 + Jc / √(dn ^ 2 + Jc ^ 2)) * cos (π * (√(dn ^ 2 + Jc ^ 2) - Jc) * 0) - (1 - Jc / √(dn ^ 2 + Jc ^ 2)) * cos (π * (√(dn ^ 2 + Jc ^ 2) + Jc) * 0)) = 1 := by
  simp
  ring

/-- The weights of a main line and a positive extra line add to (1 + ss)/4, the weight of an inner line of the ordinary AB quartet. -/
theorem main_plus_positive_extra_weight_eq_inner_quartet_weight (dn Jc Ds ss : ℝ) (hdn : 0 < dn) (hJc : 0 < Jc) (eDs : Ds = √(dn ^ 2 + Jc ^ 2))
    (ess : ss = Jc / Ds) :
    (1 - ss ^ 2) / 4 + ss * (1 + ss) / 4 = (1 + ss) / 4 := by
  subst ess eDs
  ring

/-- The weights of a main line and a negative extra line add to (1 − ss)/4, the weight of an outer line of the ordinary AB quartet. -/
theorem main_plus_negative_extra_weight_eq_outer_quartet_weight (dn Jc Ds ss : ℝ) (hdn : 0 < dn) (hJc : 0 < Jc) (eDs : Ds = √(dn ^ 2 + Jc ^ 2))
    (ess : ss = Jc / Ds) :
    (1 - ss ^ 2) / 4 - ss * (1 - ss) / 4 = (1 - ss) / 4 := by
  subst ess eDs
  ring

/-- The weights of the four extra lines, two positive and two negative, sum to ss². -/
theorem extra_line_weights_sum_eq_ss_squared (dn Jc Ds ss : ℝ) (hdn : 0 < dn) (hJc : 0 < Jc) (eDs : Ds = √(dn ^ 2 + Jc ^ 2))
    (ess : ss = Jc / Ds) :
    2 * ss * (1 + ss) / 4 - 2 * ss * (1 - ss) / 4 = ss ^ 2 := by
  subst ess eDs
  ring

end EchoAmplitudeAndJSpectrumLine
